import Mathlib

/-!
# Adhesion of a cantilever tip to a substrate: contact state and peel number at release

An Euler–Bernoulli cantilever (length L=Ls, width w, bending stiffness B), clamped at height g=gs above a rigid substrate, touches it with its freely rotating tip. Adhesion, with work W per area and range δ, exerts the constant load q₀=wW/δ per length on a zone of length c at the tip; the substrate pushes back with force R. Without distributed load, the force F=3Bg/L³ holds the tip down, with downward slope th0s. The distance from the clamp is u. The beam profiles are taken as given.

Scaled quantities are n=c/L, ps=q₀L⁴/(Bg), rs=R/F, onerho=1+R/F, es=δ/g, zs=n/es and the peel number Ns=9Bg²/(2wWL⁴), so that ps=9/(2·Ns·es). gapa and Zs are the gap at the zone's inner edge divided by g and by δ, respectively; the contact state requires Zs=1. prel, epsr and Nrs are ps, es and Ns at release (R=0).
-/

open Real

namespace AdhesionOfACantileverTipTo

/-- The arc h(x) = g[1 − x²(3L − x)/(2L³)] of a beam held down by a point force at its tip has the downward tip slope 3g/(2L). -/
theorem arc_tip_slope (Ls gs th0s : ℝ) (hLs : 0 < Ls) (hgs : 0 < gs)
    (eth0s : th0s = -deriv (fun x ↦ gs * (1 - x ^ 2 * (3 * Ls - x) / (2 * Ls ^ 3))) Ls) :
    th0s = 3 * gs / (2 * Ls) := by
  subst eth0s
  have hder : HasDerivAt (fun x ↦ gs * (1 - x ^ 2 * (3 * Ls - x) / (2 * Ls ^ 3))) _ Ls :=
    (((((hasDerivAt_id' _).fun_pow 2).fun_mul ((hasDerivAt_id' _).const_sub (3 * Ls))).div_const (2 * Ls ^ 3)).const_sub 1).const_mul gs
  rw [hder.deriv]
  field_simp
  ring

/-- The weight u − u²(3L − u)/(2L²), with which a load at u enters the clamp moment, factorises as u(L − u)(2L − u)/(2L²). -/
theorem clamp_moment_load_weight_factorises (u Ls : ℝ) (hu : 0 < u) (hLs : 0 < Ls) :
    u - u ^ 2 * (3 * Ls - u) / (2 * Ls ^ 2) = u * (Ls - u) * (2 * Ls - u) / (2 * Ls ^ 2) := by
  field_simp
  ring

/-- The profile of the beam under the zone load and the tip reaction, evaluated at the tip and divided by g, equals 1 + rs − ps·n(8 − 6n + n³)/24. -/
theorem scaled_gap_at_tip (ps rs n : ℝ) (hps : 0 < ps) (hrs : 0 < rs) (hn : 0 < n) :
    1 - ps * n * 1 ^ 2 * (3 * 1 + 3 * (1 - n) - 2 * 1) / (12 * 1) + 3 * rs * 1 ^ 2 * (3 * 1 - 1) / (6 * 1) - ps * (1 - 1 + n) ^ 4 / (24 * 1) = 1 + rs - ps * n * (8 - 6 * n + n ^ 3) / 24 := by
  ring

/-- At the inner edge of the attraction zone, x/L = 1 − n, the downward deflection divided by g equals ps·n(1 − n)²(4 − n)/12 − rs(1 − n)²(2 + n)/2. -/
theorem scaled_deflection_at_zone_edge (ps rs n : ℝ) (hps : 0 < ps) (hrs : 0 < rs) (hn : 0 < n) :
    1 - (1 - ps * n * (1 - n) ^ 2 * (3 * 1 + 3 * (1 - n) - 2 * (1 - n)) / (12 * 1) + 3 * rs * (1 - n) ^ 2 * (3 * 1 - (1 - n)) / (6 * 1)) = ps * n * (1 - n) ^ 2 * (4 - n) / 12 - rs * (1 - n) ^ 2 * (2 + n) / 2 := by
  ring

/-- The polynomial 4(4 − n) − (2 + n)(8 − 6n + n³), which collects the load terms when the tip reaction is eliminated, equals n²(6 − 2n − n²). -/
theorem load_terms_combine_on_eliminating_reaction (n : ℝ) (hn : 0 < n) :
    4 * (4 - n) - (2 + n) * (8 - 6 * n + n ^ 3) = n ^ 2 * (6 - 2 * n - n ^ 2) := by
  ring

/-- With the reaction rs = ps·n(8 − 6n + n³)/24 − 1 that puts the tip on the substrate, the gap at the zone's inner edge divided by g is n(3 − n²)/2 − ps·n³(1 − n)²(6 − 2n − n²)/48. -/
theorem zone_edge_gap_with_tip_in_contact (ps n gapa : ℝ) (hps : 0 < ps) (hn : 0 < n)
    (egapa : gapa = n * (3 - n ^ 2) / 2 - ps * n ^ 3 * (1 - n) ^ 2 * (6 - 2 * n - n ^ 2) / 48) :
    1 - ps * n * (1 - n) ^ 2 * (3 * 1 + 3 * (1 - n) - 2 * (1 - n)) / (12 * 1) + 3 * (ps * n * (8 - 6 * n + n ^ 3) / 24 - 1) * (1 - n) ^ 2 * (3 * 1 - (1 - n)) / (6 * 1) = gapa := by
  subst egapa
  ring

/-- Substituting n = es·zs and ps = 9/(2·Ns·es), the gap at the zone's inner edge divided by δ becomes zs(3 − es²zs²)/2 − 3·es·zs³(1 − es·zs)²(6 − 2·es·zs − es²zs²)/(32·Ns). -/
theorem zone_edge_gap_in_short_range_variables (Ns zs es Zs : ℝ) (hNs : 0 < Ns) (hzs : 0 < zs) (hes : 0 < es)
    (eZs : Zs = zs * (3 - es ^ 2 * zs ^ 2) / 2 - 3 * es * zs ^ 3 * (1 - es * zs) ^ 2 * (6 - 2 * es * zs - es ^ 2 * zs ^ 2) / (32 * Ns)) :
    (es * zs * (3 - (es * zs) ^ 2) / 2 - 9 / (2 * Ns * es) * (es * zs) ^ 3 * (1 - es * zs) ^ 2 * (6 - 2 * (es * zs) - (es * zs) ^ 2) / 48) / es = Zs := by
  subst eZs
  field_simp
  ring

/-- At es = 0, the value zs = 2/3 satisfies the zone-edge condition Zs = 1 for every positive peel number. -/
theorem two_thirds_solves_zone_condition_at_zero_range (Ns : ℝ) (hNs : 0 < Ns) :
    2 / 3 * (3 - 0 ^ 2 * (2 / 3) ^ 2) / 2 - 3 * 0 * (2 / 3) ^ 3 * (1 - 0 * (2 / 3)) ^ 2 * (6 - 2 * 0 * (2 / 3) - 0 ^ 2 * (2 / 3) ^ 2) / (32 * Ns) = 1 := by
  ring

/-- Substituting n = es·zs and ps = 9/(2·Ns·es), the tip-contact expression ps·n(8 − 6n + n³)/24 for 1 + R/F becomes 3·zs(8 − 6·es·zs + es³zs³)/(16·Ns). -/
theorem tip_reaction_in_short_range_variables (Ns zs es onerho : ℝ) (hNs : 0 < Ns) (hzs : 0 < zs) (hes : 0 < es)
    (eonerho : onerho = 3 * zs * (8 - 6 * es * zs + es ^ 3 * zs ^ 3) / (16 * Ns)) :
    9 / (2 * Ns * es) * (es * zs) * (8 - 6 * (es * zs) + (es * zs) ^ 3) / 24 = onerho := by
  subst eonerho
  field_simp
  ring

/-- At es = 0 and zs = 2/3, the expression for 1 + R/F equals the reciprocal of the peel number. -/
theorem tip_reaction_at_zero_range (Ns : ℝ) (hNs : 0 < Ns) :
    3 * (2 / 3) * (8 - 6 * 0 * (2 / 3) + 0 ^ 3 * (2 / 3) ^ 3) / (16 * Ns) = 1 / Ns := by
  ring

/-- For the scaled load prel = 24/[n(8 − 6n + n³)] at which the tip reaction vanishes, the gap at the zone's inner edge divided by g equals epsr = 3n(2 − n)²/(8 − 6n + n³). -/
theorem range_to_gap_ratio_at_release (n epsr prel : ℝ) (hn : 0 < n) (hne : 8 - 6 * n + n ^ 3 ≠ 0)
    (hne1 : n * (8 - 6 * n + n ^ 3) ≠ 0)
    (eepsr : epsr = 3 * n * (2 - n) ^ 2 / (8 - 6 * n + n ^ 3))
    (eprel : prel = 24 / (n * (8 - 6 * n + n ^ 3))) :
    n * (3 - n ^ 2) / 2 - prel * n ^ 3 * (1 - n) ^ 2 * (6 - 2 * n - n ^ 2) / 48 = epsr := by
  subst eprel eepsr
  grind

/-- With the release values prel and epsr written in terms of the scaled zone length n, the peel number 9/(2·prel·epsr) equals (8 − 6n + n³)²/[16(2 − n)²]. -/
theorem peel_number_at_release (n Nrs epsr prel : ℝ) (hn : 0 < n) (hne : 16 * (2 - n) ^ 2 ≠ 0)
    (hne1 : 8 - 6 * n + n ^ 3 ≠ 0) (hne2 : n * (8 - 6 * n + n ^ 3) ≠ 0)
    (hne3 : 2 * prel * epsr ≠ 0) (eNrs : Nrs = (8 - 6 * n + n ^ 3) ^ 2 / (16 * (2 - n) ^ 2))
    (eepsr : epsr = 3 * n * (2 - n) ^ 2 / (8 - 6 * n + n ^ 3))
    (eprel : prel = 24 / (n * (8 - 6 * n + n ^ 3))) :
    9 / (2 * prel * epsr) = Nrs := by
  subst eprel eepsr eNrs
  field_simp
  ring

end AdhesionOfACantileverTipTo
